import Mathlib

/-!
# The Casimir factor and the sensitivity of hyperfine splittings to α

An atom has one s₁/₂ Dirac electron outside closed shells and a point nucleus of charge number Z and spin s. In atomic units, the potential outside the core is −z/r, eb is the binding energy, and n = z/√(2·eb) is the effective quantum number. The outer motion is semiclassical, with radial phase integral πn plus an energy-independent core term.

With α the fine-structure constant, za = Zα < √3/2 and gz = √(1−za²), the hyperfine splitting in Rydberg units is proportional to α²F/n³, where F = 3/(gz(4gz²−1)) is the Casimir factor. Its logarithmic sensitivity to α at fixed n, nuclear g factor and electron-to-proton mass ratio is 2+Kz, where Kz = d(ln F)/d(ln α). Holding the potential fixed instead of n adds K* = 3za²/(gz·n). The closed forms of Kz and K* are taken as given.
-/

open Real

namespace TheCasimirFactorAndTheSensitivity

/-- Half the difference of f(f+1) between the levels of total angular momentum f = s + 1/2 and f = s − 1/2 equals s + 1/2. This is their separation in units of the hyperfine constant. -/
theorem hyperfine_interval_factor_eq_spin_add_half (s : ℝ) (hs : 0 < s) :
    ((s + 1 / 2) * (s + 3 / 2) - (s - 1 / 2) * (s + 1 / 2)) / 2 = s + 1 / 2 := by
  ring

/-- Minus the derivative of the Coulomb phase integral πn = πz/√(2·eb) with respect to the binding energy eb equals πn³/z². -/
theorem coulomb_phase_integral_energy_derivative (z eb : ℝ) (hz : 0 < z) (heb : 0 < eb) :
    -deriv (fun eb ↦ π * z / √(2 * eb)) eb = π * (z / √(2 * eb)) ^ 3 / z ^ 2 := by
  have hder : HasDerivAt (fun eb ↦ π * z / √(2 * eb)) _ eb :=
    (hasDerivAt_const _ (π * z)).fun_div (((hasDerivAt_id' _).const_mul 2).sqrt (by positivity)) (by positivity)
  rw [hder.deriv]
  field_simp
  ring

/-- Where the denominators are nonzero, the sensitivity coefficient Kz = za²(12gz² − 1)/(gz²(4gz² − 1)) equals za²/(1 − za²) + 8za²/(3 − 4za²). -/
theorem casimir_sensitivity_partial_fractions (za gz Kz : ℝ) (hza : 0 < za) (hne : gz ^ 2 * (4 * gz ^ 2 - 1) ≠ 0)
    (hne1 : 1 - za ^ 2 ≠ 0) (hne2 : 3 - 4 * za ^ 2 ≠ 0) (egz : gz = √(1 - za ^ 2))
    (eKz : Kz = za ^ 2 * (12 * gz ^ 2 - 1) / (gz ^ 2 * (4 * gz ^ 2 - 1))) :
    Kz = za ^ 2 / (1 - za ^ 2) + 8 * za ^ 2 / (3 - 4 * za ^ 2) := by
  subst eKz egz
  grind

/-- Where the denominators are nonzero, the fixed-potential term K* = 3za²/(gz·n) divided by the sensitivity coefficient Kz equals 3gz(4gz² − 1)/((12gz² − 1)n). -/
theorem ratio_of_fixed_potential_term_to_casimir_sensitivity (n za gz Kz : ℝ) (hn : 0 < n) (hza : 0 < za) (hne : gz ^ 2 * (4 * gz ^ 2 - 1) ≠ 0)
    (hne1 : Kz ≠ 0) (hne2 : gz * n ≠ 0) (hne3 : (12 * gz ^ 2 - 1) * n ≠ 0)
    (egz : gz = √(1 - za ^ 2))
    (eKz : Kz = za ^ 2 * (12 * gz ^ 2 - 1) / (gz ^ 2 * (4 * gz ^ 2 - 1))) :
    3 * za ^ 2 / (gz * n) / Kz = 3 * gz * (4 * gz ^ 2 - 1) / ((12 * gz ^ 2 - 1) * n) := by
  subst eKz egz
  field_simp

end TheCasimirFactorAndTheSensitivity
